import Mathlib

/-!
# Gross–Pitaevskii gas: pair level shift, interaction energy and release energy

A dilute, harmonically trapped gas of N≫1 bosons of mass ms obeys the zero-temperature Gross–Pitaevskii equation with coupling gs>0; hb is ħ. For two atoms with scattering length w, the relative motion in a hard sphere of radius L has the level hb²π²/(ms(L−w)²).

Et is the gas's total ground-state energy and Nm is N times the chemical potential. The kinetic, trap and interaction energies are taken to satisfy Et=Ekin+Etrap+Eint, Nm=Ekin+Etrap+2Eint and the virial identity 2Ekin−2Etrap+3Eint=0. Hence Ekin=(7Et−5Nm)/4 and Eint=Nm−Et. The release energy, left when the trap is suddenly switched off, is Ekin+Eint.

In the interaction-energy identity, na and nb are two number densities at one point. In the release-energy bound, na is instead a variational upper bound on Et and nb is the Thomas–Fermi energy, so that Et≤na and Ekin≤na−nb.
-/

open Real

namespace GrossPitaevskiiGasPairLevelShift

/-- The derivative of the two-atom level ħ²π²/(ms(L−w)²) with respect to the scattering length w, at w = 0, is 2π²ħ²/(ms·L³). -/
theorem pair_level_slope_at_zero_scattering_length (L hb ms : ℝ) (hL : 0 < L) (hhb : 0 < hb) (hms : 0 < ms) (hne : ms * (L - 0) ^ 2 ≠ 0) :
    deriv (fun w ↦ hb ^ 2 * π ^ 2 / (ms * (L - w) ^ 2)) 0 = 2 * π ^ 2 * hb ^ 2 / (ms * L ^ 3) := by
  have hder : HasDerivAt (fun w ↦ hb ^ 2 * π ^ 2 / (ms * (L - w) ^ 2)) _ 0 :=
    (hasDerivAt_const _ (hb ^ 2 * π ^ 2)).fun_div ((((hasDerivAt_id' _).const_sub L).fun_pow 2).const_mul ms) (by positivity)
  rw [hder.deriv]
  grind

/-- The sum of the interaction energy densities gs·na²/2 and gs·nb²/2 at number densities na and nb, minus the cross term gs·na·nb, equals gs(na−nb)²/2. -/
theorem interaction_energy_density_completes_square (gs na nb : ℝ) (hgs : 0 < gs) (hna : 0 < na) (hnb : 0 < nb) :
    gs * na ^ 2 / 2 - gs * na * nb + gs * nb ^ 2 / 2 = gs * (na - nb) ^ 2 / 2 := by
  ring

/-- The kinetic energy (7Et−5Nm)/4 and the interaction energy Nm−Et add up to the release energy (3Et−Nm)/4. -/
theorem release_energy_from_total_energy_and_chemical_potential (Et Nm : ℝ) (hEt : 0 < Et) (hNm : 0 < Nm) :
    (7 * Et - 5 * Nm) / 4 + (Nm - Et) = (3 * Et - Nm) / 4 := by
  ring

/-- The release energy (3Et−Nm)/4 equals (2Et+Ekin)/5, where Ekin = (7Et−5Nm)/4 is the kinetic energy. -/
theorem release_energy_from_total_and_kinetic_energy (Et Nm : ℝ) (hEt : 0 < Et) (hNm : 0 < Nm) :
    (3 * Et - Nm) / 4 = (2 * Et + (7 * Et - 5 * Nm) / 4) / 5 := by
  ring

/-- With the variational energy na in place of Et, and its excess na−nb over the Thomas–Fermi energy in place of Ekin, the release-energy expression (2Et+Ekin)/5 equals (3na−nb)/5. -/
theorem release_energy_expression_at_upper_bounds (na nb : ℝ) (hna : 0 < na) (hnb : 0 < nb) :
    (2 * na + (na - nb)) / 5 = (3 * na - nb) / 5 := by
  ring

end GrossPitaevskiiGasPairLevelShift
